import Mathlib

/-!
# First correction to the sheath thickness over a dielectric plate for a finite voltage rise time

An initially uncharged dielectric plate (thickness d, relative permittivity K) lies on an electrode in a uniform plasma with cold, inertialess electrons and collisionless ions initially at rest. The electrode is ramped linearly negative during the time t_r; η = ω·t_r, with ω the ion plasma frequency, and DD = d/K.

With frozen ions, the sheath thickness u at time t obeys u²+2·u·DD = s₀²·t/t_r, where s₀ is the final thickness without the plate. S is the final value of u, and r = DD/S.

To order η², ion motion adds s₁ = M/(S+DD) to the final thickness. M, the ion displacement integrated over starting positions, is taken as given: M = η²·S²(5S²+14·S·DD+10·DD²)/(60(S+2·DD)²).

Write g(r) = (5+14r+10r²)/(60(1+r)(1+2r)²). During the ramp the correction is s₁(t) = u·g(DD/u)·(ωt)². The theorems are algebraic steps.
-/

open Real

namespace FirstCorrectionToTheSheathThickness

/-- For positive S and DD, the expression for M/η² divided by (S+DD)·S, which is the coefficient of η² in the relative thickness correction s₁/S, equals g(DD/S). -/
theorem relative_thickness_correction_coefficient_eq_g (S DD : ℝ) (hS : 0 < S) (hDD : 0 < DD) :
    S ^ 2 * (5 * S ^ 2 + 14 * S * DD + 10 * DD ^ 2) / (60 * (S + 2 * DD) ^ 2) / ((S + DD) * S) = (5 + 14 * (DD / S) + 10 * (DD / S) ^ 2) / (60 * (1 + DD / S) * (1 + 2 * (DD / S)) ^ 2) := by
  field_simp

/-- For r > 0, the difference between 1/12, the coefficient without a plate, and g(r) equals (11r+30r²+20r³)/(60(1+r)(1+2r)²). -/
theorem one_twelfth_minus_correction_coefficient (r : ℝ) (hr : 0 < r) :
    1 / 12 - (5 + 14 * r + 10 * r ^ 2) / (60 * (1 + r) * (1 + 2 * r) ^ 2) = (11 * r + 30 * r ^ 2 + 20 * r ^ 3) / (60 * (1 + r) * (1 + 2 * r) ^ 2) := by
  field_simp
  ring

/-- For positive u and DD, the product (u²+2·u·DD)²·u·g(DD/u), which is the correction s₁(t) during the ramp divided by η²/s₀⁴, equals u⁴(5u²+14·u·DD+10·DD²)/(60(u+DD)). -/
theorem thickness_correction_during_ramp_closed_form (u DD : ℝ) (hu : 0 < u) (hDD : 0 < DD) :
    (u ^ 2 + 2 * u * DD) ^ 2 * u * ((5 + 14 * (DD / u) + 10 * (DD / u) ^ 2) / (60 * (1 + DD / u) * (1 + 2 * (DD / u)) ^ 2)) = u ^ 4 * (5 * u ^ 2 + 14 * u * DD + 10 * DD ^ 2) / (60 * (u + DD)) := by
  field_simp

end FirstCorrectionToTheSheathThickness
